import Mathlib

/-!
# Two electrons and a nucleus: perimetric coordinates and the cosine law

Two electrons have position vectors r₁ and r₂ measured from a fixed nucleus. Matrix elements between Hylleraas functions depend on the three distances between the particles.

In the first theorem, R1 = |r₁|, R2 = |r₂| and R3 = |r₁ − r₂|. The perimetric coordinates are x = −R1 + R2 + R3, y = R1 − R2 + R3 and z = R1 + R2 − R3, and a, b, c are the parameters of the exponential exp(−a·R1 − b·R2 − c·R3) in the generating integral.

In the second theorem, u = |r₁|, v = |r₂| and t is the angle between r₁ and r₂. The cosine law |r₁ − r₂| = √(u² + v² − 2uv cos t) and the scalar product r₁·(r₁ − r₂) = u² − uv cos t are taken as given.
-/

open Real

namespace TwoElectronsAndANucleusPerimetric

/-- For positive a, b, c and positive perimetric coordinates x, y, z, with distances R1 = (y + z)/2, R2 = (z + x)/2 and R3 = (x + y)/2, the sum a·R1 + b·R2 + c·R3 equals (b + c)x/2 + (c + a)y/2 + (a + b)z/2. -/
theorem exponent_in_perimetric_coordinates (a b c x y z R1 R2 R3 : ℝ) (ha : 0 < a) (hb : 0 < b) (hc : 0 < c) (hx : 0 < x)
    (hy : 0 < y) (hz : 0 < z) (eR1 : R1 = (y + z) / 2) (eR2 : R2 = (z + x) / 2)
    (eR3 : R3 = (x + y) / 2) :
    a * R1 + b * R2 + c * R3 = (b + c) * x / 2 + (c + a) * y / 2 + (a + b) * z / 2 := by
  subst eR3 eR2 eR1
  ring

/-- With the electron–electron distance r₁₂ = √(u² + v² − 2uv cos t) nonzero and u, v positive, the expression (u² − uv cos t)/(u·r₁₂) for the scalar product of the unit vectors along r₁ and r₁ − r₂ equals (u² + r₁₂² − v²)/(2u·r₁₂). -/
theorem unit_vector_scalar_product_in_distances (u v t : ℝ) (hu : 0 < u) (hv : 0 < v)
    (hne : u * √(u ^ 2 + v ^ 2 - 2 * u * v * cos t) ≠ 0)
    (hne1 : 2 * u * √(u ^ 2 + v ^ 2 - 2 * u * v * cos t) ≠ 0) :
    (u ^ 2 - u * v * cos t) / (u * √(u ^ 2 + v ^ 2 - 2 * u * v * cos t)) = (u ^ 2 + (u ^ 2 + v ^ 2 - 2 * u * v * cos t) - v ^ 2) / (2 * u * √(u ^ 2 + v ^ 2 - 2 * u * v * cos t)) := by
  ring

end TwoElectronsAndANucleusPerimetric
